import Mathlib

/-!
# Settled output and noise of a switched-capacitor feedback transconductor

An inverting transconductor with transconductance ym and infinite output resistance amplifies a sampled voltage. Capacitors xS and xF share a plate at its input node. During sampling this node is grounded and both far plates are at the input voltage vin. The node is then released, keeping its charge, while the far plate of xS goes to the reference voltage vr and that of xF to the output.

The feedback factor b is the fraction of an output voltage change that reaches the input node. An external capacitance xL loads the output, and the total load capacitance is c1 = xL + (1 − b)·xF. The transconductor's noise is a white current into the output node with one-sided spectral density 4·gn·kT·ym, where gn is a dimensionless noise factor and kT is the Boltzmann constant times the temperature.
-/

open Real

namespace SettledOutputAndNoiseOfA

/-- With the input node at zero volts and the output at (1 + xS/xF)·vin − (xS/xF)·vr, the charge on the input node equals the charge −(xS + xF)·vin trapped there by sampling. -/
theorem settled_output_conserves_input_node_charge (xF xS vin vr : ℝ) (hxF : 0 < xF) (hxS : 0 < xS) :
    xS * (0 - vr) + xF * (0 - ((1 + xS / xF) * vin - xS / xF * vr)) = (-(xS + xF)) * vin := by
  field_simp
  ring

/-- The derivative of the product of feedback factor and total load capacitance with respect to the feedback factor, at fixed xL and xF, is xL + (1 − 2·b)·xF. -/
theorem deriv_feedback_factor_mul_total_load (xL xF b : ℝ) (hxL : 0 < xL) (hxF : 0 < xF) (hb : 0 < b) :
    deriv (fun b ↦ b * (xL + (1 - b) * xF)) b = xL + (1 - 2 * b) * xF := by
  have hder : HasDerivAt (fun b ↦ b * (xL + (1 - b) * xF)) _ b :=
    (hasDerivAt_id' _).fun_mul ((((hasDerivAt_id' _).const_sub 1).mul_const xF).const_add xL)
  rw [hder.deriv]
  ring

/-- For a time constant c1/(b·ym) and a mean-square output noise voltage gn·kT/(b·c1), the transconductance equals gn·kT divided by the product of b², the time constant and the mean-square noise voltage. -/
theorem transconductance_from_time_constant_and_noise (ym kT gn b c1 : ℝ) (hym : 0 < ym) (hkT : 0 < kT) (hgn : 0 < gn) (hb : 0 < b)
    (hc1 : 0 < c1) :
    gn * kT / (b ^ 2 * (c1 / (b * ym)) * (gn * kT / (b * c1))) = ym := by
  field_simp

end SettledOutputAndNoiseOfA
